import Mathlib

/-!
# Effective conductance of a lattice with failed solder joints

Heat flows through a lattice of isothermal pads, each connected to zz nearest neighbours by solder joints. A joint is intact with probability pp, independently of the others, and has thermal conductance s if intact and t if failed. The disordered lattice is replaced by a uniform one with conductance g per joint, called geff when failed joints carry no heat. Between neighbouring pads, all paths other than the direct joint together have the conductance al·g, with al = zz/2 − 1. The premise is self-consistency: when one joint of the uniform lattice gets its true conductance, the extra temperature drop across it averages to zero, so pp(g − s)/(s + al·g) + (1 − pp)(g − t)/(t + al·g) = 0. Bq = s(pp·zz/2 − 1) + t((1 − pp)zz/2 − 1) abbreviates a combination of the joint conductances.
-/

open Real

namespace EffectiveConductanceOfALatticeWith

/-- Multiplied by both denominators, the left side of the self-consistency condition equals the quadratic al·g² − Bq·g − s·t in the effective conductance g. -/
theorem self_consistency_numerator_eq_quadratic (g s t pp zz Bq al : ℝ) (hg : 0 < g) (hs : 0 < s) (ht : 0 < t) (hpp : 0 < pp)
    (hzz : 0 < zz) (eBq : Bq = s * (pp * zz / 2 - 1) + t * ((1 - pp) * zz / 2 - 1))
    (eal : al = zz / 2 - 1) :
    pp * (g - s) * (t + al * g) + (1 - pp) * (g - t) * (s + al * g) = al * g ^ 2 - Bq * g - s * t := by
  subst eal eBq
  ring

/-- The effective conductance geff = s(pp − 2/zz)/(1 − 2/zz) satisfies the self-consistency condition for failed joints that carry no heat, with their term reduced to (1 − pp)/al. -/
theorem open_joint_conductance_satisfies_self_consistency (s pp zz al geff : ℝ) (hs : 0 < s) (hpp : 0 < pp) (hzz : 0 < zz) (hne : 1 - 2 / zz ≠ 0)
    (hne1 : s + al * geff ≠ 0) (hne2 : al ≠ 0) (eal : al = zz / 2 - 1)
    (egeff : geff = s * (pp - 2 / zz) / (1 - 2 / zz)) :
    pp * (geff - s) / (s + al * geff) + (1 - pp) / al = 0 := by
  subst egeff eal
  grind

end EffectiveConductanceOfALatticeWith
